import Mathlib

/-!
# Remote charged traps in a SiO₂/HfO₂ gate stack: displacement jump and mobility

Electrons form a two-dimensional gas at z = 0 on a semiconductor filling z < 0. SiO₂ fills 0 < z < ds, HfO₂ fills z > ds, and charged traps lie in the plane z = ds. The absolute permittivities are es (semiconductor), eo (SiO₂) and eh (HfO₂). For in-plane wave number qs, the potential of a trap in the SiO₂ is taken as its value at z = 0 times the profile cosh(qs·z) + (es/eo)·sinh(qs·z); in the HfO₂ it decays as exp(−qs·z). The dimensionless coefficient bs is (eo² + es·eh)/(eo·(es + eh)).

For the mobility, ms is its value without traps, Ns the areal trap density, and Ks the trap-limited mobility multiplied by Ns. Matthiessen's rule is a premise: the reciprocal mobilities 1/ms and Ns/Ks add.
-/

open Real

namespace RemoteChargedTrapsInASio

/-- For the potential profile scaled to 1 at z = 0, the jump in normal displacement at the trap plane, eo times the profile's slope plus eh·qs times its value, equals qs·(es + eh)·(cosh(qs·ds) + bs·sinh(qs·ds)). -/
theorem displacement_jump_at_trap_plane (qs ds es eo eh bs : ℝ) (hqs : 0 < qs) (hds : 0 < ds) (hes : 0 < es) (heo : 0 < eo)
    (heh : 0 < eh) (ebs : bs = (eo ^ 2 + es * eh) / (eo * (es + eh))) :
    eo * deriv (fun z ↦ cosh (qs * z) + es / eo * sinh (qs * z)) ds + eh * qs * (cosh (qs * ds) + es / eo * sinh (qs * ds)) = qs * (es + eh) * (cosh (qs * ds) + bs * sinh (qs * ds)) := by
  subst ebs
  have hder : HasDerivAt (fun z ↦ cosh (qs * z) + es / eo * sinh (qs * z)) _ ds :=
    ((hasDerivAt_id' _).const_mul qs).cosh.fun_add (((hasDerivAt_id' _).const_mul qs).sinh.const_mul (es / eo))
  rw [hder.deriv]
  field_simp
  ring

/-- The total mobility given by Matthiessen's rule equals ms/(1 + α·Ns), with the coefficient α = ms/Ks. -/
theorem matthiessen_mobility_as_function_of_trap_density (ms Ns Ks : ℝ) (hms : 0 < ms) (hNs : 0 < Ns) (hKs : 0 < Ks) :
    1 / (1 / ms + Ns / Ks) = ms / (1 + ms / Ks * Ns) := by
  field_simp

end RemoteChargedTrapsInASio
